import Mathlib

/-!
# Carrier response, free charge in Gauss's law, and the field of a polarised ball without carriers

In a model of a polar metal, dipoles with polarisation P sit in a background of permittivity ε_b, and carriers respond linearly and locally to the potential.

The carriers form a degenerate gas in one isotropic parabolic band with twofold spin degeneracy. Here mb is the band mass, ef the Fermi energy from the band edge, and ħ = 1, so √(2·mb·ef) is the Fermi wave number.

For a longitudinal wave of wave number q, the carriers supply the charge density −ε_b k² φ in the potential φ, where k is their inverse screening length. The field is written as −(P/ε_b) q²/(q² + kx²) with a trial value kx.

A uniformly polarised ball of radius A sits in the background without carriers. In units of P cos θ/ε_b, its potential is r/3 inside and A³/(3r²) outside, with r the distance from the centre and θ the angle from the polarisation.
-/

open Real

namespace CarrierResponseFreeChargeInGauss

/-- The derivative of the carrier density k_F³/(3π²) with respect to the Fermi energy is mb·k_F/π², where k_F = √(2·mb·ef). -/
theorem deriv_carrier_density_wrt_fermi_energy (mb ef : ℝ) (hmb : 0 < mb) (hef : 0 < ef) :
    deriv (fun ef ↦ (√(2 * mb * ef)) ^ 3 / (3 * π ^ 2)) ef = mb * √(2 * mb * ef) / π ^ 2 := by
  have hder : HasDerivAt (fun ef ↦ (√(2 * mb * ef)) ^ 3 / (3 * π ^ 2)) _ ef :=
    ((((hasDerivAt_id' _).const_mul (2 * mb)).sqrt (by positivity)).fun_pow 3).div_const (3 * π ^ 2)
  rw [hder.deriv]
  field_simp
  ring

/-- For the longitudinal field written with kx, the free charge required by Gauss's law is kx²/k² times the charge that the carriers supply. -/
theorem required_to_supplied_free_charge_ratio (q k kx : ℝ) (hq : 0 < q) (hk : 0 < k) (hkx : 0 < kx) :
    q * (1 - q ^ 2 / (q ^ 2 + kx ^ 2)) / (k ^ 2 * q / (q ^ 2 + kx ^ 2)) = kx ^ 2 / k ^ 2 := by
  field_simp
  ring

/-- The radial field just outside the surface of the ball minus the radial field inside, at the same angle θ, is 1 in units of P cos θ/ε_b. -/
theorem radial_field_jump_at_polarised_ball_surface (r A : ℝ) (hr : 0 < r) (hA : 0 < A) :
    (-deriv (fun r ↦ A ^ 3 / (3 * r ^ 2)) A) + deriv (fun r ↦ r / 3) r = 1 := by
  have hder1 : HasDerivAt (fun r ↦ A ^ 3 / (3 * r ^ 2)) _ A :=
    (hasDerivAt_const _ (A ^ 3)).fun_div (((hasDerivAt_id' _).fun_pow 2).const_mul 3) (by positivity)
  have hder2 : HasDerivAt (fun r ↦ r / 3) _ r :=
    (hasDerivAt_id' _).div_const 3
  rw [hder1.deriv, hder2.deriv]
  field_simp
  ring

end CarrierResponseFreeChargeInGauss
